import Mathlib

/-!
# Mean-field conductivity of a bed of necked spheres: cubic-array check and error coefficients of the neck radius

A bed of equal tin-bismuth spheres of radius R, with an insulating medium between them, conducts through flat, film-free metal necks of radius a ≪ R. Joined centres lie 2R apart. Here sm is the conductivity of the metal, sb that of the bed, ff the volume fraction filled by spheres, and Z the mean number of necks per sphere.

The premises are the neck conductance 2·sm·a and the mean-field conductivity ff·Z·sm·a/(π·R), which assumes isotropic neck directions and sphere potentials linear in position. Equating the latter to sb and solving for a defines the mean-field radius A = π·R·sb/(ff·Z·sm).

For an input x, the product x·∂(log A)/∂x, with the other inputs fixed, is the coefficient with which a small relative error of x enters the relative error of A. The logarithm is natural, and all quantities are positive.
-/

open Real

namespace MeanFieldConductivityOfABed

/-- For a simple cubic array, with filling fraction π/6 and six necks per sphere, the mean-field formula equals the conductivity of a cube of edge 2R spanned by one neck: the conductance 2·sm·a times the length 2R, divided by the area (2R)². -/
theorem mean_field_conductivity_matches_simple_cubic_array (R a sm : ℝ) (hR : 0 < R) (ha : 0 < a) (hsm : 0 < sm) :
    π / 6 * 6 * sm * a / (π * R) = 2 * sm * a * (2 * R) / (2 * R) ^ 2 := by
  field_simp

/-- The mean-field radius A satisfies R·∂(log A)/∂R = 1 at fixed sb, sm, ff and Z. To first order, a relative error of the sphere radius R thus enters the relative error of A with coefficient +1. -/
theorem relative_error_coefficient_of_sphere_radius_eq_one (R sm sb ff Z : ℝ) (hR : 0 < R) (hsm : 0 < sm) (hsb : 0 < sb) (hff : 0 < ff) (hZ : 0 < Z) :
    R * deriv (fun R ↦ log (π * R * sb / (ff * Z * sm))) R = 1 := by
  have hder : HasDerivAt (fun R ↦ log (π * R * sb / (ff * Z * sm))) _ R :=
    ((((hasDerivAt_id' _).const_mul π).mul_const sb).div_const (ff * Z * sm)).log (by positivity)
  rw [hder.deriv]
  field_simp

/-- The mean-field radius A satisfies Z·∂(log A)/∂Z = −1 at fixed R, sb, sm and ff. To first order, a relative error of the mean number of necks per sphere Z thus enters the relative error of A with coefficient −1. -/
theorem relative_error_coefficient_of_neck_count_eq_neg_one (R sm sb ff Z : ℝ) (hR : 0 < R) (hsm : 0 < sm) (hsb : 0 < sb) (hff : 0 < ff) (hZ : 0 < Z) :
    Z * deriv (fun Z ↦ log (π * R * sb / (ff * Z * sm))) Z = -1 := by
  have hder : HasDerivAt (fun Z ↦ log (π * R * sb / (ff * Z * sm))) _ Z :=
    ((hasDerivAt_const _ (π * R * sb)).fun_div (((hasDerivAt_id' _).const_mul ff).mul_const sm) (by positivity)).log (by positivity)
  rw [hder.deriv]
  field_simp
  ring

end MeanFieldConductivityOfABed
